import Mathlib

/-!
# An atom on the end site of a tight-binding chain with an adjustable first bond

An atom starts on the end site of a lossless semi-infinite tight-binding chain with first hopping v, other hoppings J and zero site energies; P is its survival probability. The formulas for rhoC, Zr and Env are assumed.

rhoC is the initial state's spectral density in the band |x| ≤ 2, where x = E/J is scaled energy and r = v/J. Zr is the common residue of the end-site Green function's two poles, which are bound states only for r² > 2.

Env is the late-time envelope of the squared band contribution to the survival amplitude; it is the envelope of P only for (v/J)² < 2. In the theorem on Env, r and Jv instead mean v and J in a fixed energy unit, and s is time in units of ħ divided by that unit.
-/

open Real

namespace AnAtomOnTheEndSite

/-- With the end-site energy set to zero, the general expression for the spectral density in the band reduces to rhoC = r²√(4 − x²) / (2π((1 − r²)x² + r⁴)). -/
theorem band_spectral_density_at_zero_end_site_energy (r x rhoC : ℝ) (hr : 0 < r) (hne : 2 * π * ((1 - r ^ 2) * x ^ 2 + r ^ 4) ≠ 0)
    (hne1 : 2 * π * ((x - 0 - r ^ 2 * x / 2) ^ 2 + r ^ 4 * (4 - x ^ 2) / 4) ≠ 0)
    (erhoC : rhoC = r ^ 2 * √(4 - x ^ 2) / (2 * π * ((1 - r ^ 2) * x ^ 2 + r ^ 4))) :
    r ^ 2 * √(4 - x ^ 2) / (2 * π * ((x - 0 - r ^ 2 * x / 2) ^ 2 + r ^ 4 * (4 - x ^ 2) / 4)) = rhoC := by
  subst erhoC
  ring

/-- At fixed J and time, and for (v/J)² ≠ 2, the envelope Env of the squared band contribution has the logarithmic derivative ∂ln Env/∂ln v = 4 + 8(v/J)²/(2 − (v/J)²). Here v/J is written r/Jv. -/
theorem band_contribution_envelope_log_derivative_in_first_bond (r Jv s Env : ℝ) (hr : 0 < r) (hJv : 0 < Jv) (hs : 0 < s)
    (hne : π * (2 - (r / Jv) ^ 2) ^ 4 * (Jv * s) ^ 3 ≠ 0) (hne1 : Env ≠ 0)
    (hne2 : 2 - (r / Jv) ^ 2 ≠ 0)
    (eEnv : Env = (r / Jv) ^ 4 / (π * (2 - (r / Jv) ^ 2) ^ 4 * (Jv * s) ^ 3)) :
    r * deriv (fun r ↦ (r / Jv) ^ 4 / (π * (2 - (r / Jv) ^ 2) ^ 4 * (Jv * s) ^ 3)) r / Env = 4 + 8 * (r / Jv) ^ 2 / (2 - (r / Jv) ^ 2) := by
  subst eEnv
  have hder : HasDerivAt (fun r ↦ (r / Jv) ^ 4 / (π * (2 - (r / Jv) ^ 2) ^ 4 * (Jv * s) ^ 3)) _ r :=
    (((hasDerivAt_id' _).div_const Jv).fun_pow 4).fun_div (((((((hasDerivAt_id' _).div_const Jv).fun_pow 2).const_sub 2).fun_pow 4).const_mul π).mul_const ((Jv * s) ^ 3)) hne
  rw [hder.deriv]
  grind

/-- For r² ≠ 1, the pole residue satisfies 2·Zr² = ½((r² − 2)/(r² − 1))². For r² > 2, the left side is the expression for the long-time average of P. -/
theorem twice_squared_pole_residue_closed_form (r Zr : ℝ) (hr : 0 < r) (hne : 2 * (1 - r ^ 2) ≠ 0) (hne1 : r ^ 2 - 1 ≠ 0)
    (eZr : Zr = (2 - r ^ 2) / (2 * (1 - r ^ 2))) :
    2 * Zr ^ 2 = ((r ^ 2 - 2) / (r ^ 2 - 1)) ^ 2 / 2 := by
  subst eZr
  grind

/-- For r² ≠ 1, the pole residue satisfies 1 − 2·Zr = 1/(r² − 1). For r² > 2, the left side is the weight of the initial state outside the two bound states, which is the probability of escape down the chain. -/
theorem one_minus_twice_pole_residue_closed_form (r Zr : ℝ) (hr : 0 < r) (hne : 2 * (1 - r ^ 2) ≠ 0) (hne1 : r ^ 2 - 1 ≠ 0)
    (eZr : Zr = (2 - r ^ 2) / (2 * (1 - r ^ 2))) :
    1 - 2 * Zr = 1 / (r ^ 2 - 1) := by
  subst eZr
  grind

end AnAtomOnTheEndSite
